import Mathlib

/-!
# Tolman equation and nucleation barrier of a small droplet

A critical spherical droplet sits in its supersaturated vapour at fixed temperature. Its surface of tension has radius r, and the bulk liquid pressure exceeds the bulk vapour pressure by twice the surface tension over r. The Tolman length d, the equimolar radius minus r, is positive and constant along the family of droplets. The Tolman formula and the barrier corrected with it keep only the leading order in d/r.

The symbol g is the droplet's surface tension in tension_slope_solves_adsorption_equation and barrier_from_tension_and_pressure_difference, and the planar surface tension elsewhere. q is the adsorption at the surface of tension divided by the liquid density minus the vapour density, slope is the derivative of surface tension with respect to r, and gT is the tension from the Tolman formula. P is the liquid pressure minus the vapour pressure, and rr is the radius of the surface of tension expressed through P.
-/

open Real

namespace TolmanEquationAndNucleationBarrierOf

/-- The given expression for the slope of the surface tension with radius satisfies the adsorption equation: the slope equals −q times the radius derivative of the pressure difference. Here q contains all its terms in d/r. -/
theorem tension_slope_solves_adsorption_equation (r d g q slope : ℝ) (hr : 0 < r) (hd : 0 < d) (hg : 0 < g)
    (eq : q = d * (1 + d / r + d ^ 2 / (3 * r ^ 2)))
    (eslope : slope = g * (2 * q / r ^ 2) / (1 + 2 * q / r)) :
    slope = (-q) * (2 * slope / r - 2 * g / r ^ 2) := by
  subst eslope eq
  field_simp
  ring

/-- For the Tolman formula, the derivative of the surface tension with respect to radius equals −d times the derivative of the pressure difference with respect to radius. -/
theorem tolman_formula_solves_truncated_adsorption_equation (r d g : ℝ) (hr : 0 < r) (hd : 0 < d) (hg : 0 < g) :
    deriv (fun r ↦ g / (1 + 2 * d / r)) r = (-d) * deriv (fun r ↦ 2 * (g / (1 + 2 * d / r)) / r) r := by
  have hder1 : HasDerivAt (fun r ↦ g / (1 + 2 * d / r)) _ r :=
    (hasDerivAt_const _ g).fun_div (((hasDerivAt_const _ (2 * d)).fun_div (hasDerivAt_id' _) (by positivity)).const_add 1) (by positivity)
  have hder2 : HasDerivAt (fun r ↦ 2 * (g / (1 + 2 * d / r)) / r) _ r :=
    (((hasDerivAt_const _ g).fun_div (((hasDerivAt_const _ (2 * d)).fun_div (hasDerivAt_id' _) (by positivity)).const_add 1) (by positivity)).const_mul 2).fun_div (hasDerivAt_id' _) (by positivity)
  rw [hder1.deriv, hder2.deriv]
  field_simp
  ring

/-- The surface tension from the Tolman formula equals the planar tension minus the Tolman length times the droplet's pressure difference. -/
theorem tolman_tension_linear_in_pressure_difference (r d g gT : ℝ) (hr : 0 < r) (hd : 0 < d) (hg : 0 < g) (egT : gT = g / (1 + 2 * d / r)) :
    g - d * (2 * gT / r) = gT := by
  subst egT
  field_simp
  ring

/-- The surface term minus the volume term of the work of forming the droplet equals 16π/3 times the cube of the surface tension over the square of the pressure difference. -/
theorem barrier_from_tension_and_pressure_difference (r g : ℝ) (hr : 0 < r) (hg : 0 < g) :
    4 * π * r ^ 2 * g - 4 * π / 3 * r ^ 3 * (2 * g / r) = 16 * π * g ^ 3 / (3 * (2 * g / r) ^ 2) := by
  field_simp
  ring

/-- The barrier correction 6d/r, taken with the radius of the surface of tension, exceeds the same correction taken with the classical radius r + 2d by 12d² over the product of the two radii. -/
theorem correction_difference_between_radii (r d : ℝ) (hr : 0 < r) (hd : 0 < d) :
    6 * d / r - 6 * d / (r + 2 * d) = 12 * d ^ 2 / (r * (r + 2 * d)) := by
  field_simp
  ring

/-- The derivative of the curvature-corrected barrier with respect to the pressure difference is −4π/3 times the sum of rr³ and 3d·rr². -/
theorem deriv_corrected_barrier_by_pressure_difference (d g P rr : ℝ) (hd : 0 < d) (hg : 0 < g) (hP : 0 < P) (err : rr = 2 * (g - d * P) / P) :
    deriv (fun P ↦ 16 * π * (g - d * P) ^ 3 / (3 * P ^ 2)) P = (-4) * π / 3 * (rr ^ 3 + 3 * d * rr ^ 2) := by
  subst err
  have hder : HasDerivAt (fun P ↦ 16 * π * (g - d * P) ^ 3 / (3 * P ^ 2)) _ P :=
    (((((hasDerivAt_id' _).const_mul d).const_sub g).fun_pow 3).const_mul (16 * π)).fun_div (((hasDerivAt_id' _).fun_pow 2).const_mul 3) (by positivity)
  rw [hder.deriv]
  field_simp
  ring

end TolmanEquationAndNucleationBarrierOf
